import Mathlib

/-!
# Gas conversion factors of a nitrogen-calibrated flow controller

A flow controller calibrated for nitrogen carries another gas. Its signal is proportional to molar flow times molar heat capacity, with the same constant for all gases, so a gas's conversion factor is the heat capacity of nitrogen divided by its own. Gases are ideal, with constant heat capacities.

For a mixture of two gases, c0, c1 and c2 are the molar heat capacities of nitrogen, the first gas and the second gas, and x is the mole fraction of the first gas. If the second gas is nitrogen, f is the conversion factor of the first.

The factor of a pure gas is measured by filling a leak-tight, isothermal chamber: g is the slope of the pressure-rise rate against the controller reading, w the chamber volume, t the temperature, and q the gas constant times the molar flow per unit reading for nitrogen. The independent standard errors of g, w and t are e1, e2 and e3.
-/

open Real

namespace GasConversionFactorsOfANitrogen

/-- The conversion factor of a two-gas mixture, whose heat capacity is the mole-fraction-weighted sum of those of its components, is the reciprocal of the sum of each mole fraction divided by that component's conversion factor. -/
theorem mixture_conversion_factor_eq_one_div_sum_fraction_div_factor (c0 c1 c2 x : ℝ) (hc0 : 0 < c0) (hc1 : 0 < c1) (hc2 : 0 < c2) (hx : 0 < x)
    (hne : x * c1 + (1 - x) * c2 ≠ 0) (hne1 : x / (c0 / c1) + (1 - x) / (c0 / c2) ≠ 0) :
    c0 / (x * c1 + (1 - x) * c2) = 1 / (x / (c0 / c1) + (1 - x) / (c0 / c2)) := by
  field_simp

/-- For the conversion factor g w / (q t), the sum of the squares of each partial derivative (with respect to slope, volume and temperature) times the matching standard error equals the squared conversion factor times the sum of the squared relative errors of these three quantities. -/
theorem conversion_factor_error_sq_eq_factor_sq_mul_sum_relative_error_sq (g w t q e1 e2 e3 : ℝ) (hg : 0 < g) (hw : 0 < w) (ht : 0 < t) (hq : 0 < q) (he1 : 0 < e1)
    (he2 : 0 < e2) (he3 : 0 < e3) :
    (deriv (fun g ↦ g * w / (q * t)) g * e1) ^ 2 + (deriv (fun w ↦ g * w / (q * t)) w * e2) ^ 2 + (deriv (fun t ↦ g * w / (q * t)) t * e3) ^ 2 = (g * w / (q * t)) ^ 2 * ((e1 / g) ^ 2 + (e2 / w) ^ 2 + (e3 / t) ^ 2) := by
  have hder1 : HasDerivAt (fun g ↦ g * w / (q * t)) _ g :=
    ((hasDerivAt_id' _).mul_const w).div_const (q * t)
  have hder2 : HasDerivAt (fun w ↦ g * w / (q * t)) _ w :=
    ((hasDerivAt_id' _).const_mul g).div_const (q * t)
  have hder3 : HasDerivAt (fun t ↦ g * w / (q * t)) _ t :=
    (hasDerivAt_const _ (g * w)).fun_div ((hasDerivAt_id' _).const_mul q) (by positivity)
  rw [hder1.deriv, hder2.deriv, hder3.deriv]
  field_simp
  ring

/-- For a gas mixed with nitrogen at fixed mole fraction, the derivative of the natural logarithm of the mixture's conversion factor with respect to the gas's own factor equals the gas's mole fraction times the mixture's factor, divided by the square of the gas's factor. -/
theorem deriv_log_nitrogen_mixture_factor_wrt_gas_factor (f x : ℝ) (hf : 0 < f) (hx : 0 < x) (hne : x / f + 1 - x ≠ 0) :
    deriv (fun f ↦ log (1 / (x / f + 1 - x))) f = x * (1 / (x / f + 1 - x)) / f ^ 2 := by
  have hder : HasDerivAt (fun f ↦ log (1 / (x / f + 1 - x))) _ f :=
    ((hasDerivAt_const _ 1).fun_div ((((hasDerivAt_const _ x).fun_div (hasDerivAt_id' _) (by positivity)).add_const 1).sub_const x) hne).log (by positivity)
  rw [hder.deriv]
  field_simp
  ring

end GasConversionFactorsOfANitrogen
